import Mathlib

/-!
# Layer torques in an exchange-biased synthetic antiferromagnet

Two ferromagnetic layers, each uniformly magnetised in the film plane, are coupled through a spacer. Layer 1 is also exchange-biased, and a field H lies along the bias axis. The angles u1 and u2 of the two magnetisations are measured from the direction that the bias favours for layer 1.

The energy per area is −b1 cos u1 − b2 cos u2 + (k1/2) sin² u1 + (k2/2) sin² u2 + Jx cos(u1 − u2). Here b1 = J_b + μ₀m₁H and b2 = μ₀m₂H, where J_b is the bias energy per area and m₁ and m₂ are the layers' magnetic moments per area. The coefficients k1 and k2 belong to the uniaxial anisotropies, and Jx is that of the coupling, which favours antiparallel moments. Jx, k1 and k2 are positive. Torques are per area and positive toward increasing angle.
-/

open Real

namespace LayerTorquesInAnExchangeBiased

/-- The torque on layer 1, as minus the derivative of the energy with respect to u1 at fixed u2, is −b1 sin u1 − k1 sin u1 cos u1 + Jx sin(u1 − u2). -/
theorem torque_on_biased_layer_eq_neg_energy_deriv (Jx k1 k2 b1 b2 u1 u2 : ℝ) (hJx : 0 < Jx) (hk1 : 0 < k1) (hk2 : 0 < k2) :
    -deriv (fun u1 ↦ (-b1) * cos u1 - b2 * cos u2 + k1 * (sin u1) ^ 2 / 2 + k2 * (sin u2) ^ 2 / 2 + Jx * cos (u1 - u2)) u1 = (-b1) * sin u1 - k1 * sin u1 * cos u1 + Jx * sin (u1 - u2) := by
  have hder : HasDerivAt (fun u1 ↦ (-b1) * cos u1 - b2 * cos u2 + k1 * (sin u1) ^ 2 / 2 + k2 * (sin u2) ^ 2 / 2 + Jx * cos (u1 - u2)) _ u1 :=
    (((((hasDerivAt_id' _).cos.const_mul (-b1)).sub_const (b2 * cos u2)).fun_add ((((hasDerivAt_id' _).sin.fun_pow 2).const_mul k1).div_const 2)).add_const (k2 * (sin u2) ^ 2 / 2)).fun_add (((hasDerivAt_id' _).sub_const u2).cos.const_mul Jx)
  rw [hder.deriv]
  ring

/-- The torque on layer 2, as minus the derivative of the energy with respect to u2 at fixed u1, is −b2 sin u2 − k2 sin u2 cos u2 − Jx sin(u1 − u2). -/
theorem torque_on_second_layer_eq_neg_energy_deriv (Jx k1 k2 b1 b2 u1 u2 : ℝ) (hJx : 0 < Jx) (hk1 : 0 < k1) (hk2 : 0 < k2) :
    -deriv (fun u2 ↦ (-b1) * cos u1 - b2 * cos u2 + k1 * (sin u1) ^ 2 / 2 + k2 * (sin u2) ^ 2 / 2 + Jx * cos (u1 - u2)) u2 = (-b2) * sin u2 - k2 * sin u2 * cos u2 - Jx * sin (u1 - u2) := by
  have hder : HasDerivAt (fun u2 ↦ (-b1) * cos u1 - b2 * cos u2 + k1 * (sin u1) ^ 2 / 2 + k2 * (sin u2) ^ 2 / 2 + Jx * cos (u1 - u2)) _ u2 :=
    (((((hasDerivAt_id' _).cos.const_mul b2).const_sub ((-b1) * cos u1)).add_const (k1 * (sin u1) ^ 2 / 2)).fun_add ((((hasDerivAt_id' _).sin.fun_pow 2).const_mul k2).div_const 2)).fun_add (((hasDerivAt_id' _).const_sub u1).cos.const_mul Jx)
  rw [hder.deriv]
  ring

end LayerTorquesInAnExchangeBiased
